import Mathlib

/-!
# Cl⁻ density in a chlorine afterglow and the shift of its peak time

A chlorine plasma's power is cut at time t = 0. Afterwards there is no ionization, all rates are constant, and a lost Cl⁻ ion returns no electron. Densities are volume averages. Here al is the dissociative attachment rate per electron, ga the Cl⁻ loss rate per ion, and ga + d the total electron loss rate, attachment included; d > 0 is its excess over ga. N0 and M0 are the initial electron and Cl⁻ densities. The electron density is N0·exp(−(ga + d)·t), and nms is the Cl⁻ density at time t, which gains by attachment and is lost at rate ga. If al·N0 > ga·M0, the Cl⁻ density peaks at the positive time ln[al·(ga + d)·N0 / (ga·(al·N0 + d·M0))]/d, the best delay for a short extraction pulse. The theorems take al, ga, d, N0 and M0 positive.
-/

open Real

namespace ClDensityInAChlorineAfterglow

/-- For t > 0, the Cl⁻ density nms = M0·exp(−ga·t) + (al·N0/d)·(exp(−ga·t) − exp(−(ga + d)·t)) has a time derivative equal to the attachment supply al·N0·exp(−(ga + d)·t) minus the loss ga·nms. -/
theorem chloride_density_satisfies_rate_equation (al ga d N0 M0 t nms : ℝ) (hal : 0 < al) (hga : 0 < ga) (hd : 0 < d) (hN0 : 0 < N0)
    (hM0 : 0 < M0) (ht : 0 < t)
    (enms : nms = M0 * exp ((-ga) * t) + al * N0 / d * (exp ((-ga) * t) - exp ((-(ga + d)) * t))) :
    deriv (fun t ↦ M0 * exp ((-ga) * t) + al * N0 / d * (exp ((-ga) * t) - exp ((-(ga + d)) * t))) t = al * N0 * exp ((-(ga + d)) * t) - ga * nms := by
  subst enms
  have hder : HasDerivAt (fun t ↦ M0 * exp ((-ga) * t) + al * N0 / d * (exp ((-ga) * t) - exp ((-(ga + d)) * t))) _ t :=
    (((hasDerivAt_id' _).const_mul (-ga)).exp.const_mul M0).fun_add ((((hasDerivAt_id' _).const_mul (-ga)).exp.fun_sub ((hasDerivAt_id' _).const_mul (-(ga + d))).exp).const_mul (al * N0 / d))
  rw [hder.deriv]
  field_simp
  ring

/-- The expression for the peak time, ln[al·(ga + d)·N0 / (ga·(al·N0 + d·M0))]/d, has the derivative −1/(al·N0 + d·M0) with respect to the initial Cl⁻ density M0. -/
theorem peak_time_derivative_wrt_initial_chloride_density (al ga d N0 M0 : ℝ) (hal : 0 < al) (hga : 0 < ga) (hd : 0 < d) (hN0 : 0 < N0)
    (hM0 : 0 < M0) :
    deriv (fun M0 ↦ log (al * (ga + d) * N0 / (ga * (al * N0 + d * M0))) / d) M0 = (-1) / (al * N0 + d * M0) := by
  have hder : HasDerivAt (fun M0 ↦ log (al * (ga + d) * N0 / (ga * (al * N0 + d * M0))) / d) _ M0 :=
    (((hasDerivAt_const _ (al * (ga + d) * N0)).fun_div ((((hasDerivAt_id' _).const_mul d).const_add (al * N0)).const_mul ga) (by positivity)).log (by positivity)).div_const d
  rw [hder.deriv]
  field_simp
  ring

end ClDensityInAChlorineAfterglow
